import Mathlib

/-!
# Linear Jahn–Teller coupling of an orbital triplet: relaxation energy and a factorization

A vacancy site of symmetry T_d has an orbital triplet state with real partners |x⟩, |y⟩, |z⟩. The triplet couples linearly to e and t₂ distortion coordinates, the elastic energy is harmonic, and the nuclei are classical. Spin-orbit coupling, magnetic fields and other electronic states are left out.

For a single coordinate Q, kk > 0 is the force constant and vv > 0 the linear coupling constant, here taken positive. The number g is the expectation value of the coordinate's dimensionless coupling matrix in a fixed electronic state, so the energy of this coordinate is kk·Q²/2 + vv·g·Q.

A real normalised electronic state has components a_x, a_y, a_z, and s = a_x²a_y² + a_y²a_z² + a_z²a_x². The symbol u > 0 is the common value of two equal squared components; the third squared component is 1 − 2u.
-/

open Real

namespace LinearJahnTellerCouplingOfAn

/-- At the displacement Q = −vv·g/kk, the elastic energy and the linear coupling energy of one coordinate add up to −vv²·g²/(2·kk). -/
theorem energy_at_displacement_neg_coupling_div_force_constant (g kk vv : ℝ) (hkk : 0 < kk) (hvv : 0 < vv) :
    kk * ((-vv) * g / kk) ^ 2 / 2 + vv * g * ((-vv) * g / kk) = (-vv ^ 2) * g ^ 2 / (2 * kk) := by
  field_simp
  ring

/-- For squared components u, u and 1 − 2u with u > 0, the difference s − 1/4 equals (1/2 − u)(3u − 1/2). -/
theorem s_sub_quarter_factorization_of_two_equal_squares (u : ℝ) (hu : 0 < u) :
    u ^ 2 + 2 * u * (1 - 2 * u) - 1 / 4 = (1 / 2 - u) * (3 * u - 1 / 2) := by
  ring

end LinearJahnTellerCouplingOfAn
